import Mathlib

/-!
# Suppressor depletion and bistability of nickel growth

Nickel grows while burying an adsorbed suppressor, polyethyleneimine, of coverage th (θ). The suppressor diffuses with diffusivity Ds across a layer of thickness ds; Cs is its bulk concentration and Csurf its surface concentration. Coverage increases at rate ks·Csurf·(1 − θ), with adsorption constant ks, and decreases by burial at rate Bv₀θ(1 − θ), with burial constant B and bare-surface growth velocity v₀ obeying a Tafel law. Full coverage is gs moles per area, and ms is M = ks·gs·ds/Ds.

Growing steady states satisfy ks·Cs/(Bv₀) = f(θ), where f(θ) = θ[1 + M(1 − θ)]. Concentration perturbations with growth rate s depend on the distance x from the metal through q = √(s/Ds). For M > 1, growing and fully covered states are both stable in a potential window of width (RT/αF)·ln[(M + 1)²/(4M)], where RT/αF is the Tafel voltage scale.
-/

open Real

namespace SuppressorDepletionAndBistabilityOfNickel

/-- At the surface concentration Csurf = Cs/[1 + M(1 − θ)], with M = ks·gs·ds/Ds and a nonzero denominator, the diffusion flux Ds·(Cs − Csurf)/ds equals the adsorption flux ks·gs·Csurf·(1 − θ). -/
theorem surface_concentration_balances_diffusion_and_adsorption (th Ds ds ks gs Cs Csurf : ℝ) (hth : 0 < th) (hDs : 0 < Ds) (hds : 0 < ds) (hks : 0 < ks)
    (hgs : 0 < gs) (hCs : 0 < Cs) (hne : 1 + ks * gs * ds / Ds * (1 - th) ≠ 0)
    (eCsurf : Csurf = Cs / (1 + ks * gs * ds / Ds * (1 - th))) :
    Ds * (Cs - Csurf) / ds = ks * gs * Csurf * (1 - th) := by
  subst eCsurf
  grind

/-- For M > 0, the function f(θ) = θ[1 + M(1 − θ)] takes the value (M + 1)²/(4M) at θ = (M + 1)/(2M). -/
theorem steady_state_function_value_at_critical_coverage (ms : ℝ) (hms : 0 < ms) :
    (ms + 1) / (2 * ms) * (1 + ms * (1 - (ms + 1) / (2 * ms))) = (ms + 1) ^ 2 / (4 * ms) := by
  field_simp
  ring

/-- For real q > 0, the normalised concentration perturbation sinh[q(ds − x)]/sinh(q·ds) has the slope −q·coth(q·ds) at the metal surface x = 0. -/
theorem perturbation_profile_slope_at_surface (q ds : ℝ) (hq : 0 < q) (hds : 0 < ds) :
    deriv (fun x ↦ sinh (q * (ds - x)) / sinh (q * ds)) 0 = (-q) * cosh (q * ds) / sinh (q * ds) := by
  have hder : HasDerivAt (fun x ↦ sinh (q * (ds - x)) / sinh (q * ds)) _ 0 :=
    (((hasDerivAt_id' _).const_sub ds).const_mul q).sinh.div_const (sinh (q * ds))
  rw [hder.deriv]
  ring

/-- The expression 1 − 2θ + θ/[1 + M(1 − θ)], which enters the stability condition of a growing state at s = 0, equals (1 − θ)·f′(θ)/[1 + M(1 − θ)] when the denominator is nonzero. Here f′ is the derivative of f with respect to θ. -/
theorem zero_rate_stability_expression_via_steady_state_slope (th ms : ℝ) (hth : 0 < th) (hms : 0 < ms) (hne : 1 + ms * (1 - th) ≠ 0) :
    1 - 2 * th + th / (1 + ms * (1 - th)) = (1 - th) * deriv (fun th ↦ th * (1 + ms * (1 - th))) th / (1 + ms * (1 - th)) := by
  have hder : HasDerivAt (fun th ↦ th * (1 + ms * (1 - th))) _ th :=
    (hasDerivAt_id' _).fun_mul ((((hasDerivAt_id' _).const_sub 1).const_mul ms).const_add 1)
  rw [hder.deriv]
  field_simp
  ring

/-- For M > 0, the logarithm ln[(M + 1)²/(4M)] in the width of the potential window has the derivative (M − 1)/[M(M + 1)] with respect to M. -/
theorem derivative_of_window_width_logarithm (ms : ℝ) (hms : 0 < ms) :
    deriv (fun ms ↦ log ((ms + 1) ^ 2 / (4 * ms))) ms = (ms - 1) / (ms * (ms + 1)) := by
  have hder : HasDerivAt (fun ms ↦ log ((ms + 1) ^ 2 / (4 * ms))) _ ms :=
    ((((hasDerivAt_id' _).add_const 1).fun_pow 2).fun_div ((hasDerivAt_id' _).const_mul 4) (by positivity)).log (by positivity)
  rw [hder.deriv]
  field_simp
  ring

end SuppressorDepletionAndBistabilityOfNickel
